import Mathlib

/-!
# Polyad action and reduced energy of a classical 2:1 stretch–bend resonance

A classical molecular stretch and bend have angular frequencies ws, wb, actions Is, Ib and angles ths, thb, respectively. The premises are Hamilton's equations and the averaged Hamiltonian H = ws·Is + wb·Ib + k·Ib·√Is·cos(psi), with coupling k>0 and relative phase psi = ths−2·thb.

P = 2·Is+Ib is the conserved polyad action, Jv the stretch action Is, and De = ws−2·wb the detuning. The reduced energy is Kf = De·Jv + k·(P−2·Jv)·√Jv·cos(psi).

At psi = 0 or π, the variable u = √Jv·cos(psi) equals ±√Jv, and Kf becomes G(u) = De·u² + k·u·(P−2u²). The quadratic fu = 6k·u²−2·De·u−k·P has the positive root up and the negative root um. A root with u²<P/2 corresponds to a phase-locked periodic orbit.
-/

open Real

namespace PolyadActionAndReducedEnergyOf

/-- Minus the derivative of H with respect to the stretch angle, which is the rate of change of the stretch action, equals k·Ib·√Is·sin(ths − 2·thb). -/
theorem stretch_action_rate (Is Ib k ws wb ths thb : ℝ) (hIs : 0 < Is) (hIb : 0 < Ib) (hk : 0 < k) (hws : 0 < ws)
    (hwb : 0 < wb) :
    -deriv (fun ths ↦ ws * Is + wb * Ib + k * Ib * √Is * cos (ths - 2 * thb)) ths = k * Ib * √Is * sin (ths - 2 * thb) := by
  have hder : HasDerivAt (fun ths ↦ ws * Is + wb * Ib + k * Ib * √Is * cos (ths - 2 * thb)) _ ths :=
    (((hasDerivAt_id' _).sub_const (2 * thb)).cos.const_mul (k * Ib * √Is)).const_add (ws * Is + wb * Ib)
  rw [hder.deriv]
  ring

/-- Minus the derivative of H with respect to the bend angle, which is the rate of change of the bend action, equals −2k·Ib·√Is·sin(ths − 2·thb). -/
theorem bend_action_rate (Is Ib k ws wb ths thb : ℝ) (hIs : 0 < Is) (hIb : 0 < Ib) (hk : 0 < k) (hws : 0 < ws)
    (hwb : 0 < wb) :
    -deriv (fun thb ↦ ws * Is + wb * Ib + k * Ib * √Is * cos (ths - 2 * thb)) thb = (-2) * k * Ib * √Is * sin (ths - 2 * thb) := by
  have hder : HasDerivAt (fun thb ↦ ws * Is + wb * Ib + k * Ib * √Is * cos (ths - 2 * thb)) _ thb :=
    ((((hasDerivAt_id' _).const_mul 2).const_sub ths).cos.const_mul (k * Ib * √Is)).const_add (ws * Is + wb * Ib)
  rw [hder.deriv]
  ring

/-- Written in terms of the polyad action, the stretch action, the relative phase and the detuning, the Hamiltonian equals wb·P + Kf. -/
theorem hamiltonian_eq_polyad_term_add_reduced_energy (P k wb Jv thb psi De Kf : ℝ) (hP : 0 < P) (hk : 0 < k) (hwb : 0 < wb) (hJv : 0 < Jv)
    (eKf : Kf = De * Jv + k * (P - 2 * Jv) * √Jv * cos psi) :
    (De + 2 * wb) * Jv + wb * (P - 2 * Jv) + k * (P - 2 * Jv) * √Jv * cos (psi + 2 * thb - 2 * thb) = wb * P + Kf := by
  subst eKf
  ring

/-- The derivative of the reduced energy with respect to Jv at fixed P and psi, which is the rate of change of the relative phase, equals De + k·(P − 6·Jv)·cos(psi)/(2√Jv). -/
theorem relative_phase_rate (P k Jv psi De : ℝ) (hP : 0 < P) (hk : 0 < k) (hJv : 0 < Jv) :
    deriv (fun Jv ↦ De * Jv + k * (P - 2 * Jv) * √Jv * cos psi) Jv = De + k * (P - 6 * Jv) * cos psi / (2 * √Jv) := by
  have hder : HasDerivAt (fun Jv ↦ De * Jv + k * (P - 2 * Jv) * √Jv * cos psi) _ Jv :=
    ((hasDerivAt_id' _).const_mul De).fun_add ((((((hasDerivAt_id' _).const_mul 2).const_sub P).const_mul k).fun_mul ((hasDerivAt_id' _).sqrt (by positivity))).mul_const (cos psi))
  rw [hder.deriv]
  field_simp
  rw [Real.sq_sqrt (by positivity)]
  ring

/-- The reduced energy minus its pure-stretch value De·P/2 equals the bend action P − 2·Jv times k·√Jv·cos(psi) − De/2. -/
theorem reduced_energy_sub_pure_stretch_factorizes (P k Jv psi De Kf : ℝ) (hP : 0 < P) (hk : 0 < k) (hJv : 0 < Jv)
    (eKf : Kf = De * Jv + k * (P - 2 * Jv) * √Jv * cos psi) :
    Kf - De * P / 2 = (P - 2 * Jv) * (k * √Jv * cos psi - De / 2) := by
  subst eKf
  ring

/-- The derivative with respect to u of G(u), the reduced energy at relative phase 0 or π, equals −fu. -/
theorem deriv_locked_phase_energy_eq_neg_quadratic (P k De u fu : ℝ) (hP : 0 < P) (hk : 0 < k)
    (efu : fu = 6 * k * u ^ 2 - 2 * De * u - k * P) :
    deriv (fun u ↦ De * u ^ 2 + k * u * (P - 2 * u ^ 2)) u = -fu := by
  subst efu
  have hder : HasDerivAt (fun u ↦ De * u ^ 2 + k * u * (P - 2 * u ^ 2)) _ u :=
    (((hasDerivAt_id' _).fun_pow 2).const_mul De).fun_add (((hasDerivAt_id' _).const_mul k).fun_mul ((((hasDerivAt_id' _).fun_pow 2).const_mul 2).const_sub P))
  rw [hder.deriv]
  ring

/-- The values of G at the roots up and um of fu differ by G(up) − G(um) = (De² + 6k²·P)^(3/2)/(27k²). -/
theorem energy_difference_between_stationary_points (P k De um up : ℝ) (hP : 0 < P) (hk : 0 < k)
    (eum : um = (De - √(De ^ 2 + 6 * k ^ 2 * P)) / (6 * k))
    (eup : up = (De + √(De ^ 2 + 6 * k ^ 2 * P)) / (6 * k)) :
    De * up ^ 2 + k * up * (P - 2 * up ^ 2) - (De * um ^ 2 + k * um * (P - 2 * um ^ 2)) = (√(De ^ 2 + 6 * k ^ 2 * P)) ^ 3 / (27 * k ^ 2) := by
  subst eup eum
  grind

end PolyadActionAndReducedEnergyOf
